import Mathlib

/-!
# Zinc added per cycle by incomplete diethylzinc and water half-reactions

A surface has a conserved number of equivalent sites, each ending in hydroxyl or ethyl. In each cycle, dose A (diethylzinc) converts hydroxyl sites to ethyl sites, adding one zinc atom each, and dose B (water) converts ethyl sites back. Sites react independently and irreversibly; purges change nothing.

The dimensionless doses x (diethylzinc) and y (water) are each a first-order rate constant times the pulse length. They convert the fractions a = 1−exp(−x) and b = 1−exp(−y) of their available sites, leaving u = 1−a and v = 1−b unconverted; rr = (1−a)(1−b). The ethyl fraction just before dose A is z, and ths is its value in the periodic state. In that state, gab is the number of zinc atoms added per site per cycle; gx is the same quantity written in terms of x and b.
-/

open Real

namespace ZincAddedPerCycleByIncomplete

/-- Starting from the ethyl fraction z, dose A raises it to z + a(1−z) and dose B leaves the share 1−b of that. The result equals a(1−b) + rr·z. -/
theorem ethyl_fraction_after_one_cycle (z a b rr : ℝ) (hz : 0 < z) (ha : 0 < a) (hb : 0 < b) (err : rr = (1 - a) * (1 - b)) :
    (1 - b) * (z + a * (1 - z)) = a * (1 - b) + rr * z := by
  subst err
  ring

/-- The ethyl fraction ths = a(1−b)/(1−rr) is unchanged by a full cycle of dose A followed by dose B. -/
theorem periodic_ethyl_fraction_is_fixed_point (a b rr ths : ℝ) (ha : 0 < a) (hb : 0 < b) (hne : 1 - rr ≠ 0)
    (err : rr = (1 - a) * (1 - b)) (eths : ths = a * (1 - b) / (1 - rr)) :
    (1 - b) * (ths + a * (1 - ths)) = ths := by
  subst eths err
  grind

/-- In the periodic state, the zinc added per site by dose A, a(1−ths), equals gab = ab/(a + b − ab). -/
theorem zinc_added_per_cycle_in_periodic_state (a b gab rr ths : ℝ) (ha : 0 < a) (hb : 0 < b) (hne : a + b - a * b ≠ 0)
    (hne1 : 1 - rr ≠ 0) (egab : gab = a * b / (a + b - a * b)) (err : rr = (1 - a) * (1 - b))
    (eths : ths = a * (1 - b) / (1 - rr)) :
    a * (1 - ths) = gab := by
  subst eths err egab
  grind

/-- The reciprocal of the periodic growth per site equals the sum of the reciprocals of the two converted fractions, minus one. -/
theorem reciprocal_growth_from_conversions (a b gab : ℝ) (ha : 0 < a) (hb : 0 < b) (hne : a + b - a * b ≠ 0) (hne1 : gab ≠ 0)
    (egab : gab = a * b / (a + b - a * b)) :
    1 / gab = 1 / a + 1 / b - 1 := by
  subst egab
  field_simp
  ring

/-- The product ab of the two converted fractions, divided by the periodic growth per site, equals 1 − rr. -/
theorem conversion_product_over_growth (a b gab rr : ℝ) (ha : 0 < a) (hb : 0 < b) (hne : a + b - a * b ≠ 0) (hne1 : gab ≠ 0)
    (egab : gab = a * b / (a + b - a * b)) (err : rr = (1 - a) * (1 - b)) :
    a * b / gab = 1 - rr := by
  subst err egab
  field_simp
  ring

/-- The expression 1/x + 1/y + (x + y)/12, which is the small-dose approximation to the reciprocal growth per site, factors exactly as (1/x + 1/y)(1 + xy/12). -/
theorem small_dose_reciprocal_growth_expression_factors (x y : ℝ) (hx : 0 < x) (hy : 0 < y) :
    1 / x + 1 / y + (x + y) / 12 = (1 / x + 1 / y) * (1 + x * y / 12) := by
  field_simp
  ring

/-- In terms of the unconverted fractions u and v, the periodic growth per site falls short of its saturation value 1 by (u + v − 2uv)/(1 − uv). -/
theorem shortfall_from_saturation (u v : ℝ) (hu : 0 < u) (hv : 0 < v) (hne : 1 - u + (1 - v) - (1 - u) * (1 - v) ≠ 0)
    (hne1 : 1 - u * v ≠ 0) :
    1 - (1 - u) * (1 - v) / (1 - u + (1 - v) - (1 - u) * (1 - v)) = (u + v - 2 * u * v) / (1 - u * v) := by
  field_simp
  ring

/-- For a diethylzinc dose x and a fraction b converted by water, the reciprocal of the periodic growth per site equals 1/b + 1/(exp(x) − 1). -/
theorem reciprocal_growth_versus_diethylzinc_dose (x b gx : ℝ) (hx : 0 < x) (hb : 0 < b) (hne : 1 - exp (-x) + b - (1 - exp (-x)) * b ≠ 0)
    (hne1 : gx ≠ 0) (hne2 : exp x - 1 ≠ 0)
    (egx : gx = (1 - exp (-x)) * b / (1 - exp (-x) + b - (1 - exp (-x)) * b)) :
    1 / gx = 1 / b + 1 / (exp x - 1) := by
  subst egx
  simp only [Real.exp_add, Real.exp_sub, Real.exp_neg]
  field_simp
  ring

end ZincAddedPerCycleByIncomplete
